import Mathlib

/-!
# Self-heating of a cell with thermally activated hopping conductance

An ohmic cell at uniform temperature T is in steady state: Joule heating equals the heat flow to the ambient at T₀, through a constant thermal resistance. Its conductance is G = G₀(T₀/T)^s·exp(−W/kT), with constant G₀, activation energy W, thermal energy kT (Boltzmann's constant k times T) and prefactor exponent s.

The case s = 1 is low-field hopping of dilute, independent carriers with constant density n, charge magnitude q, hop distance a and constant attempt frequency nu. An electric field Fe shifts the forward and backward barriers by ∓q·Fe·a/2.

Write th = T/T₀ and ep = W/(kT₀). Up to additive constants, ln G is −s·ln th − ep/th, and for th > 1 the current I has ln I² = ln(th − 1) − s·ln th − ep/th. For th > 1, the voltage falls with temperature exactly where ep exceeds f(th) = th²/(th − 1) + s·th.
-/

open Real

namespace SelfHeatingOfACellWith

/-- The derivative of the hopping current density 2·n·q·a·nu·exp(−W/kT)·sinh(q·Fe·a/(2kT)) with respect to the field Fe, at zero field, is n·q²·a²·nu·exp(−W/kT)/kT. -/
theorem low_field_hopping_conductivity (n q a nu kT W : ℝ) (hn : 0 < n) (hq : 0 < q) (ha : 0 < a) (hnu : 0 < nu) (hkT : 0 < kT)
    (hW : 0 < W) :
    deriv (fun Fe ↦ 2 * n * q * a * nu * exp ((-W) / kT) * sinh (q * Fe * a / (2 * kT))) 0 = n * q ^ 2 * a ^ 2 * nu * exp ((-W) / kT) / kT := by
  have hder : HasDerivAt (fun Fe ↦ 2 * n * q * a * nu * exp ((-W) / kT) * sinh (q * Fe * a / (2 * kT))) _ 0 :=
    ((((hasDerivAt_id' _).const_mul q).mul_const a).div_const (2 * kT)).sinh.const_mul (2 * n * q * a * nu * exp ((-W) / kT))
  rw [hder.deriv]
  simp
  ring

/-- For s > 0, the derivative with respect to th of ln(th − 1) − s·ln th − ep/th, which for th > 1 is ln I² up to a constant, equals 1/(th − 1) − s/th + ep/th². -/
theorem deriv_log_current_squared (th s ep : ℝ) (hth : 0 < th) (hs : 0 < s) (hep : 0 < ep) (hne : th - 1 ≠ 0) :
    deriv (fun th ↦ log (th - 1) - s * log th - ep / th) th = 1 / (th - 1) - s / th + ep / th ^ 2 := by
  have hder : HasDerivAt (fun th ↦ log (th - 1) - s * log th - ep / th) _ th :=
    ((((hasDerivAt_id' _).sub_const 1).log hne).fun_sub (((hasDerivAt_id' _).log (by positivity)).const_mul s)).fun_sub ((hasDerivAt_const _ ep).fun_div (hasDerivAt_id' _) (by positivity))
  rw [hder.deriv]
  ring

/-- For s > 0, the bound f(th) that ep must exceed for the voltage to fall takes the value (1 + √(1 + s))² at the reduced temperature th = 1 + 1/√(1 + s). -/
theorem voltage_fall_bound_at_critical_temperature (s : ℝ) (hs : 0 < s) (hne : 1 + 1 / √(1 + s) - 1 ≠ 0) :
    (1 + 1 / √(1 + s)) ^ 2 / (1 + 1 / √(1 + s) - 1) + s * (1 + 1 / √(1 + s)) = (1 + √(1 + s)) ^ 2 := by
  grind

/-- For s > 0, the local activation energy in units of kT₀, defined as th² times the derivative of ln G with respect to th, equals ep − s·th. -/
theorem local_activation_energy_eq_barrier_sub_prefactor_term (th s ep : ℝ) (hth : 0 < th) (hs : 0 < s) (hep : 0 < ep) :
    th ^ 2 * deriv (fun th ↦ (-s) * log th - ep / th) th = ep - s * th := by
  have hder : HasDerivAt (fun th ↦ (-s) * log th - ep / th) _ th :=
    (((hasDerivAt_id' _).log (by positivity)).const_mul (-s)).fun_sub ((hasDerivAt_const _ ep).fun_div (hasDerivAt_id' _) (by positivity))
  rw [hder.deriv]
  field_simp
  ring

end SelfHeatingOfACellWith
